import Mathlib

/-!
# Two algebraic steps in minimising the Kohn–Luttinger donor energy

An electron in one parabolic valley, with transverse mass mₜ and longitudinal mass mₗ > mₜ, is bound to a donor by the potential energy −K/r. The Kohn–Luttinger trial function is exp(−√(ρ²/a² + z²/b²)), with z along the valley axis and ρ the distance from it. Put γ = mₜ/mₗ, β = b/a and aₜ = ħ²/(mₜK).

In the theorems, x is the reduced size a/aₜ, As = (2 + γ/β²)/3 is the kinetic coefficient, and gs = ∫₀¹ du/√(1 − (1 − β²)u²) is the angular factor of the potential energy. In units of K/(2aₜ), the trial energy is As/x² − 2·gs/x.

The angle th is θ, defined by β = cos θ with 0 < θ < π/2. At the optimal shape, γ/β² = 2 cos θ (sin θ − θ cos θ)/(θ − sin θ cos θ). This condition and the energy formula are not proved here.
-/

open Real

namespace TwoAlgebraicStepsInMinimisingThe

/-- For positive x, As and gs, the reduced trial energy As/x² − 2·gs/x equals As·(1/x − gs/As)² − gs²/As, a completed square in the inverse size 1/x. -/
theorem trial_energy_completed_square (x As gs : ℝ) (hx : 0 < x) (hAs : 0 < As) (hgs : 0 < gs) :
    As / x ^ 2 - 2 * gs / x = As * (1 / x - gs / As) ^ 2 - gs ^ 2 / As := by
  field_simp
  ring

/-- For θ > 0, the denominator θ − sin θ cos θ minus the numerator 2 cos θ (sin θ − θ cos θ) of the expression for γ/β² at the optimal shape equals θ(1 + 2cos²θ) − 3 sin θ cos θ. -/
theorem shape_condition_denominator_minus_numerator (th : ℝ) (hth : 0 < th) :
    th - sin th * cos th - 2 * cos th * (sin th - th * cos th) = th * (1 + 2 * (cos th) ^ 2) - 3 * sin th * cos th := by
  ring

end TwoAlgebraicStepsInMinimisingThe
